import Mathlib

/-!
# Two trap sites coupled to phonons: initial value and pole cubic of a faulty memory equation

An exciton hops between two equivalent sites with mean transfer integral J and phonon-induced fluctuations of correlation Δ²exp(−s/τ). The real part of the coherence w between the symmetric and antisymmetric states is the site population difference z, with w(0) = 1. Wrongly treating the whole coupling, J included, as having zero mean gives the faulty second-order Nakajima–Zwanzig equation

dw/dt = −∫₀ᵗ [Ω² + (γ/τ)exp(−s/τ)] w(t−s) ds.

Its Laplace poles satisfy u + Ω²/u + γ/(1 + uτ) = 0. For γτ ≪ 1, Ωτ ≪ 1 and Ω > γ/2, it gives z = exp(−γt/2)[cos νt − (γ/2ν) sin νt].

In the theorems, om is Ω = 2J/ħ, ts is the phonon correlation time τ, gg is the rate γ = 4Δ²τ/ħ², nn is the frequency ν = √(Ω² − γ²/4), and uu is the Laplace variable u. Each is taken real and positive.
-/

open Real

namespace TwoTrapSitesCoupledToPhonons

/-- The population difference exp(−γt/2)[cos νt − (γ/2ν) sin νt] obtained from the faulty equation equals 1 at t = 0. -/
theorem faulty_population_difference_starts_at_one (gg nn : ℝ) (hgg : 0 < gg) (hnn : 0 < nn) :
    exp ((-gg) * 0 / 2) * (cos (nn * 0) - gg / (2 * nn) * sin (nn * 0)) = 1 := by
  norm_num

/-- For positive u, the pole expression u + Ω²/u + γ/(1 + uτ) of the faulty equation, multiplied by u(1 + uτ)τ², equals the cubic (uτ)³ + (uτ)² + (γτ + Ω²τ²)uτ + Ω²τ². -/
theorem faulty_pole_expression_clears_to_cubic (uu gg om ts : ℝ) (huu : 0 < uu) (hgg : 0 < gg) (hom : 0 < om) (hts : 0 < ts) :
    (uu + om ^ 2 / uu + gg / (1 + uu * ts)) * uu * (1 + uu * ts) * ts ^ 2 = (uu * ts) ^ 3 + (uu * ts) ^ 2 + (gg * ts + om ^ 2 * ts ^ 2) * (uu * ts) + om ^ 2 * ts ^ 2 := by
  field_simp
  ring

end TwoTrapSitesCoupledToPhonons
